import Mathlib

/-!
# Two-capacitor model of a floating-gate memory cell

A floating gate is joined to the control gate by a capacitor Cc and to a grounded channel by a capacitor Ct, the tunnel oxide. Q is the charge on the floating gate, and V is the control-gate voltage relative to the channel. The threshold voltage is the control-gate voltage that brings the floating gate to a fixed potential x; by charge balance it is x + (Ct·x − Q)/Cc. The total capacitance of the floating gate is Cc + Ct, and the gate coupling ratio is Cc/(Cc + Ct). Where the tunnel oxide is described by its geometry, it is a parallel-plate capacitor with absolute permittivity er, area ar and thickness th, so that er·ar/th takes the place of Ct.
-/

open Real

namespace TwoCapacitorModelOfAFloating

/-- With the floating gate at the potential (Cc·V + Q)/(Cc + Ct), the charges on its sides of the two capacitors add up to Q. -/
theorem floating_gate_potential_satisfies_charge_balance (Cc Ct V Q : ℝ) (hCc : 0 < Cc) (hCt : 0 < Ct) (hV : 0 < V) (hQ : 0 < Q) :
    Ct * ((Cc * V + Q) / (Cc + Ct)) + Cc * ((Cc * V + Q) / (Cc + Ct) - V) = Q := by
  field_simp
  ring

/-- The derivative of the threshold voltage with respect to the floating-gate charge is −1 divided by the product of the gate coupling ratio and the total capacitance. -/
theorem deriv_threshold_voltage_wrt_floating_gate_charge (x Cc Ct Q : ℝ) (hx : 0 < x) (hCc : 0 < Cc) (hCt : 0 < Ct) (hQ : 0 < Q) :
    deriv (fun Q ↦ x + (Ct * x - Q) / Cc) Q = (-1) / (Cc / (Cc + Ct) * (Cc + Ct)) := by
  have hder : HasDerivAt (fun Q ↦ x + (Ct * x - Q) / Cc) _ Q :=
    (((hasDerivAt_id' _).const_sub (Ct * x)).div_const Cc).const_add x
  rw [hder.deriv]
  field_simp

/-- The total capacitance times the oxide thickness, divided by the oxide area, equals the oxide permittivity divided by one minus the gate coupling ratio. -/
theorem total_capacitance_mul_thickness_div_area_eq (Cc er ar th : ℝ) (hCc : 0 < Cc) (her : 0 < er) (har : 0 < ar) (hth : 0 < th)
    (hne : 1 - Cc / (Cc + er * ar / th) ≠ 0) :
    (Cc + er * ar / th) * th / ar = er / (1 - Cc / (Cc + er * ar / th)) := by
  field_simp
  ring

end TwoCapacitorModelOfAFloating
